import Mathlib

/-!
# Cost of keeping the flat-front band half-width on a curved level-set front

A two-dimensional level-set calculation tracks a smooth periodic front on a grid of Ns × Ns nodes, with lengths in cells. Each step costs As per node in a band of half-width k around the front. The front moves at most Cs cells per step, so the band is rebuilt every k/Cs steps, costing Bs per grid node. The front has length lm·Ns; lm is its length relative to a flat front. The node count is taken as the band's area, 2·k·lm·Ns, assuming the band is narrow enough for the front's curvature and clears the grid's top and bottom. With k continuous, the cost per step is f(k) = 2·As·k·lm·Ns + Bs·Cs·Ns²/k. A flat front has optimal half-width k₀ = √(Bs·Cs·Ns/(2·As)) and least cost f₀ = 4·As·k₀·Ns. For the curved front, the minimum of f is f₀·√lm. The theorems verify algebraic steps comparing f(k₀) with this minimum; all five variables are positive.
-/

open Real

namespace CostOfKeepingTheFlatFront

/-- On a front of relative length lm, the cost per step at the flat-front half-width k₀ = √(Bs·Cs·Ns/(2·As)) equals the flat-front cost f₀ = 4·As·k₀·Ns times (lm + 1)/2. -/
theorem cost_at_flat_front_half_width (As Bs Cs Ns lm : ℝ) (hAs : 0 < As) (hBs : 0 < Bs) (hCs : 0 < Cs) (hNs : 0 < Ns)
    (hlm : 0 < lm) :
    2 * As * √(Bs * Cs * Ns / (2 * As)) * lm * Ns + Bs * Cs * Ns ^ 2 / √(Bs * Cs * Ns / (2 * As)) = 4 * As * √(Bs * Cs * Ns / (2 * As)) * Ns * (lm + 1) / 2 := by
  grind

/-- The fraction (lm + 1)/(2√lm) − 1, by which the cost f₀·(lm + 1)/2 of keeping the flat-front half-width exceeds the cost f₀·√lm, equals (√lm − 1)²/(2√lm). -/
theorem relative_cost_penalty_as_square (lm : ℝ) (hlm : 0 < lm) :
    (lm + 1) / (2 * √lm) - 1 = (√lm - 1) ^ 2 / (2 * √lm) := by
  grind

end CostOfKeepingTheFlatFront
